import Mathlib

/-!
# Static vibrational hyperpolarisabilities of one mode in the double-harmonic approximation

A molecule of fixed orientation lies in a uniform electric field along z. In the double-harmonic approximation its potential is quadratic, and its electrical properties are linear, in the mass-weighted normal coordinates. Consider one mode, with coordinate Q and angular frequency wa. The symbols m1, a1 and b1 are the equilibrium derivatives with respect to Q of the electronic dipole moment μ_z, polarisability α_zz and first hyperpolarisability β_zzz. These three and wa are assumed positive.

A force at frequency Ω displaces the undamped mode with response factor 1/(wa² − Ω²). The vibrational hyperpolarisabilities are β^v = [μα] and γ^v = [α²] + [μβ]; ma0, aa0 and mb0 denote this mode's static diagonal contributions to [μα], [α²] and [μβ].

A static field Fs exerts the force fz on the mode, and Emin is the potential energy wa²·Q²/2 − Q·fz at the shifted equilibrium Q = fz/wa².
-/

open Real

namespace StaticVibrationalHyperpolarisabilitiesOfOneMode

/-- With all frequencies zero, the three terms of one mode's diagonal [μα] bracket add up to ma0 = 3·m1·a1/wa². -/
theorem static_mu_alpha_terms_sum (wa m1 a1 ma0 : ℝ) (hwa : 0 < wa) (hm1 : 0 < m1) (ha1 : 0 < a1)
    (hne : wa ^ 2 - (0 + 0) ^ 2 ≠ 0) (hne1 : wa ^ 2 - 0 ^ 2 ≠ 0)
    (ema0 : ma0 = 3 * m1 * a1 / wa ^ 2) :
    m1 * a1 * (1 / (wa ^ 2 - (0 + 0) ^ 2) + 1 / (wa ^ 2 - 0 ^ 2) + 1 / (wa ^ 2 - 0 ^ 2)) = ma0 := by
  subst ema0
  ring

/-- With all frequencies zero, the three [α²] terms and four [μβ] terms of one mode's diagonal γ^v add up to aa0 + mb0, where aa0 = 3·a1²/wa² and mb0 = 4·m1·b1/wa². -/
theorem static_alpha_squared_and_mu_beta_terms_sum (wa m1 a1 b1 aa0 mb0 : ℝ) (hwa : 0 < wa) (hm1 : 0 < m1) (ha1 : 0 < a1) (hb1 : 0 < b1)
    (hne : wa ^ 2 - (0 + 0) ^ 2 ≠ 0) (hne1 : wa ^ 2 - (0 + 0 + 0) ^ 2 ≠ 0)
    (hne2 : wa ^ 2 - 0 ^ 2 ≠ 0) (eaa0 : aa0 = 3 * a1 ^ 2 / wa ^ 2)
    (emb0 : mb0 = 4 * m1 * b1 / wa ^ 2) :
    a1 ^ 2 * (1 / (wa ^ 2 - (0 + 0) ^ 2) + 1 / (wa ^ 2 - (0 + 0) ^ 2) + 1 / (wa ^ 2 - (0 + 0) ^ 2)) + m1 * b1 * (1 / (wa ^ 2 - (0 + 0 + 0) ^ 2) + 1 / (wa ^ 2 - 0 ^ 2) + 1 / (wa ^ 2 - 0 ^ 2) + 1 / (wa ^ 2 - 0 ^ 2)) = aa0 + mb0 := by
  subst emb0 eaa0
  ring

/-- Under the static force fz = m1·Fs + a1·Fs²/2 + b1·Fs³/6, the mode's potential energy at Q = fz/wa² equals −fz²/(2·wa²). -/
theorem potential_energy_at_shifted_equilibrium (wa m1 a1 b1 Fs fz Emin : ℝ) (hwa : 0 < wa) (hm1 : 0 < m1) (ha1 : 0 < a1) (hb1 : 0 < b1)
    (efz : fz = m1 * Fs + a1 * Fs ^ 2 / 2 + b1 * Fs ^ 3 / 6)
    (eEmin : Emin = wa ^ 2 * (fz / wa ^ 2) ^ 2 / 2 - fz / wa ^ 2 * (m1 * Fs + a1 * Fs ^ 2 / 2 + b1 * Fs ^ 3 / 6)) :
    Emin = (-fz ^ 2) / (2 * wa ^ 2) := by
  subst eEmin efz
  field_simp
  ring

end StaticVibrationalHyperpolarisabilitiesOfOneMode
